import Mathlib

/-!
# Noise factor of a HEMT as a function of generator resistance

A model high-electron-mobility transistor in common-source connection is driven at angular frequency ω by a generator of impedance r + jx. It has gate–source capacitance C, intrinsic transconductance gm and total gate plus source resistance Rt = Rg + Rs. The noise sources are uncorrelated: thermal noise of r, Rg and Rs at temperature T₀, and channel noise of density 4kT₀P·gm, with k Boltzmann's constant and P the channel noise coefficient. Gate–drain capacitance, output conductance, gate leakage and induced gate noise are absent.

The symbol aa is the conductance Pω²C²/gm. With the generator reactance set to x = 1/(ωC), the noise factor (total drain-current noise density divided by the part due to r) is Fr = 1 + Rt/r + aa(r + Rt)²/r. The theorems take this expression as their starting point, with r, aa and Rt positive.
-/

open Real

namespace NoiseFactorOfAHemtAs

/-- The noise factor at x = 1/(ωC) splits into a constant, a term proportional to the generator resistance r and a term inversely proportional to it: Fr = 1 + 2·aa·Rt + aa·r + Rt(1 + aa·Rt)/r. -/
theorem noise_factor_expanded_in_generator_resistance (r aa Rt Fr : ℝ) (hr : 0 < r) (haa : 0 < aa) (hRt : 0 < Rt)
    (eFr : Fr = 1 + Rt / r + aa * (r + Rt) ^ 2 / r) :
    Fr = 1 + 2 * aa * Rt + aa * r + Rt * (1 + aa * Rt) / r := by
  subst eFr
  field_simp
  ring

/-- The derivative of the noise factor at x = 1/(ωC) with respect to the generator resistance r is aa − Rt(1 + aa·Rt)/r². -/
theorem noise_factor_derivative_in_generator_resistance (r aa Rt : ℝ) (hr : 0 < r) (haa : 0 < aa) (hRt : 0 < Rt) :
    deriv (fun r ↦ 1 + Rt / r + aa * (r + Rt) ^ 2 / r) r = aa - Rt * (1 + aa * Rt) / r ^ 2 := by
  have hder : HasDerivAt (fun r ↦ 1 + Rt / r + aa * (r + Rt) ^ 2 / r) _ r :=
    (((hasDerivAt_const _ Rt).fun_div (hasDerivAt_id' _) (by positivity)).const_add 1).fun_add (((((hasDerivAt_id' _).add_const Rt).fun_pow 2).const_mul aa).fun_div (hasDerivAt_id' _) (by positivity))
  rw [hder.deriv]
  field_simp
  ring

/-- At the generator resistance r = √(Rt² + Rt/aa), the derivative of the noise factor with respect to r, added to aa, gives aa. That is, the derivative vanishes there. -/
theorem noise_factor_stationary_at_generator_resistance (aa Rt : ℝ) (haa : 0 < aa) (hRt : 0 < Rt) :
    deriv (fun r ↦ 1 + Rt / r + aa * (r + Rt) ^ 2 / r) (√(Rt ^ 2 + Rt / aa)) + aa = aa := by
  have hder : HasDerivAt (fun r ↦ 1 + Rt / r + aa * (r + Rt) ^ 2 / r) _ (√(Rt ^ 2 + Rt / aa)) :=
    (((hasDerivAt_const _ Rt).fun_div (hasDerivAt_id' _) (by positivity)).const_add 1).fun_add (((((hasDerivAt_id' _).add_const Rt).fun_pow 2).const_mul aa).fun_div (hasDerivAt_id' _) (by positivity))
  rw [hder.deriv]
  grind

end NoiseFactorOfAHemtAs
